import Mathlib

/-!
# Van den Berg construction: distance gradient, end of the wall in an ellipse, and the vortex in a disc

A thin, ideally soft magnetic element (no anisotropy, applied field or exchange energy) has a magnetisation of constant magnitude whose direction m lies in the xy plane. The stray-field energy vanishes when there are no magnetic charges. In van den Berg's basic charge-free state, m = (∂d/∂y, −∂d/∂x), where d is the distance to the nearest edge point. Walls and singular points lie where that point is not unique.

Throughout, x and y are coordinates in the plane. In the gradient theorem, (−a, −b) is a fixed point. In the ellipse theorem, a and b are the semi-axes along x and y; for a > b the vertex (a, 0) has radius of curvature b²/a, and the wall ends at x = (a² − b²)/a. In the disc theorems, a is the radius and d = a − √(x² + y²).
-/

open Real

namespace VanDenBergConstructionDistanceGradient

/-- For positive x, y, a and b, the squares of the x and y derivatives of the distance from the fixed point (−a, −b) to (x, y) add up to 1. -/
theorem distance_from_fixed_point_has_unit_gradient (x y a b : ℝ) (hx : 0 < x) (hy : 0 < y) (ha : 0 < a) (hb : 0 < b) :
    (deriv (fun x ↦ √((x + a) ^ 2 + (y + b) ^ 2)) x) ^ 2 + (deriv (fun y ↦ √((x + a) ^ 2 + (y + b) ^ 2)) y) ^ 2 = 1 := by
  have hder1 : HasDerivAt (fun x ↦ √((x + a) ^ 2 + (y + b) ^ 2)) _ x :=
    ((((hasDerivAt_id' _).add_const a).fun_pow 2).add_const ((y + b) ^ 2)).sqrt (by positivity)
  have hder2 : HasDerivAt (fun y ↦ √((x + a) ^ 2 + (y + b) ^ 2)) _ y :=
    ((((hasDerivAt_id' _).add_const b).fun_pow 2).const_add ((x + a) ^ 2)).sqrt (by positivity)
  rw [hder1.deriv, hder2.deriv]
  field_simp
  rw [Real.sq_sqrt (by positivity)]
  ring

/-- For positive semi-axes a and b, the position a − b²/a of the centre of curvature of the vertex (a, 0) equals (a² − b²)/a, which for a > b is the end of the wall. -/
theorem ellipse_vertex_centre_of_curvature_eq_wall_end (a b : ℝ) (ha : 0 < a) (hb : 0 < b) :
    a - b ^ 2 / a = (a ^ 2 - b ^ 2) / a := by
  field_simp

/-- In a disc of radius a, for x > 0 and y > 0, the component m_y = −∂d/∂x equals x/√(x² + y²). -/
theorem disc_vortex_y_component (x y a : ℝ) (hx : 0 < x) (hy : 0 < y) (ha : 0 < a) :
    -deriv (fun x ↦ a - √(x ^ 2 + y ^ 2)) x = x / √(x ^ 2 + y ^ 2) := by
  have hder : HasDerivAt (fun x ↦ a - √(x ^ 2 + y ^ 2)) _ x :=
    ((((hasDerivAt_id' _).fun_pow 2).add_const (y ^ 2)).sqrt (by positivity)).const_sub a
  rw [hder.deriv]
  ring

/-- In a disc of radius a, for x > 0 and y > 0, the component m_x = ∂d/∂y equals −y/√(x² + y²). -/
theorem disc_vortex_x_component (x y a : ℝ) (hx : 0 < x) (hy : 0 < y) (ha : 0 < a) :
    deriv (fun y ↦ a - √(x ^ 2 + y ^ 2)) y = (-y) / √(x ^ 2 + y ^ 2) := by
  have hder : HasDerivAt (fun y ↦ a - √(x ^ 2 + y ^ 2)) _ y :=
    ((((hasDerivAt_id' _).fun_pow 2).const_add (x ^ 2)).sqrt (by positivity)).const_sub a
  rw [hder.deriv]
  ring

end VanDenBergConstructionDistanceGradient
